import Mathlib

/-!
# Corresponding states: van der Waals pressure and the slope of the melting line

Conformal classical fluids have pair potentials u(r) = f·u₀(r/∛h), scaled from a reference u₀; ff is the energy factor f, hh the volume factor h. At corresponding states, temperatures scale by f and pressures by f/h; scaling pressures by fh is wrong.

In the van der Waals theorem, aa is the attraction coefficient a, bb the excluded volume per particle b, tt the thermal energy kT, nn the particle number N, vv the volume V, and P0 the pressure. The constant volume inside the free energy's logarithm is set to 1.

In the melting-line theorems, pp is the scaled substance's pressure p. The reference melting temperature at pressure x is taken as tt + aa·x + bb·x² or tt + aa·x, so tt and aa are its value and slope at zero pressure. All variables except P0 are assumed positive.
-/

open Real

namespace CorrespondingStatesVanDerWaalsPressure

/-- For V ≠ Nb, minus the volume derivative of the van der Waals configurational free energy −NkT[1 + ln((V − Nb)/N)] − aN²/V is the pressure NkT/(V − Nb) − aN²/V². -/
theorem van_der_waals_pressure_from_free_energy (aa bb tt nn vv P0 : ℝ) (haa : 0 < aa) (hbb : 0 < bb) (htt : 0 < tt) (hnn : 0 < nn)
    (hvv : 0 < vv) (hne : vv - nn * bb ≠ 0)
    (eP0 : P0 = -deriv (fun vv ↦ (-nn) * tt * (1 + log ((vv - nn * bb) / nn)) - aa * nn ^ 2 / vv) vv) :
    P0 = nn * tt / (vv - nn * bb) - aa * nn ^ 2 / vv ^ 2 := by
  subst eP0
  have hder : HasDerivAt (fun vv ↦ (-nn) * tt * (1 + log ((vv - nn * bb) / nn)) - aa * nn ^ 2 / vv) _ vv :=
    ((((((hasDerivAt_id' _).sub_const (nn * bb)).div_const nn).log (by positivity)).const_add 1).const_mul ((-nn) * tt)).fun_sub ((hasDerivAt_const _ (aa * nn ^ 2)).fun_div (hasDerivAt_id' _) (by positivity))
  rw [hder.deriv]
  field_simp
  ring

/-- For a quadratic reference melting line T₀(x), the scaled line f·T₀(ph/f) has a slope with respect to p equal to h times the slope of the reference line at the corresponding pressure ph/f. -/
theorem quadratic_melting_line_slope_scales_by_volume_factor (ff hh aa bb tt pp : ℝ) (hff : 0 < ff) (hhh : 0 < hh) (haa : 0 < aa) (hbb : 0 < bb)
    (htt : 0 < tt) (hpp : 0 < pp) :
    deriv (fun pp ↦ ff * (tt + aa * pp * hh / ff + bb * (pp * hh / ff) ^ 2)) pp = hh * deriv (fun x ↦ tt + aa * x + bb * x ^ 2) (pp * hh / ff) := by
  have hder1 : HasDerivAt (fun pp ↦ ff * (tt + aa * pp * hh / ff + bb * (pp * hh / ff) ^ 2)) _ pp :=
    ((((((hasDerivAt_id' _).const_mul aa).mul_const hh).div_const ff).const_add tt).fun_add (((((hasDerivAt_id' _).mul_const hh).div_const ff).fun_pow 2).const_mul bb)).const_mul ff
  have hder2 : HasDerivAt (fun x ↦ tt + aa * x + bb * x ^ 2) _ (pp * hh / ff) :=
    (((hasDerivAt_id' _).const_mul aa).const_add tt).fun_add (((hasDerivAt_id' _).fun_pow 2).const_mul bb)
  rw [hder1.deriv, hder2.deriv]
  field_simp

/-- For a linear reference melting line T₀(x), the line f·T₀(p/(fh)) obtained with the wrong pressure factor fh has a slope with respect to p equal to the reference slope divided by h. -/
theorem wrong_pressure_scaling_divides_linear_melting_slope_by_volume_factor (ff hh aa tt pp : ℝ) (hff : 0 < ff) (hhh : 0 < hh) (haa : 0 < aa) (htt : 0 < tt)
    (hpp : 0 < pp) :
    deriv (fun pp ↦ ff * (tt + aa * pp / (ff * hh))) pp = aa / hh := by
  have hder : HasDerivAt (fun pp ↦ ff * (tt + aa * pp / (ff * hh))) _ pp :=
    ((((hasDerivAt_id' _).const_mul aa).div_const (ff * hh)).const_add tt).const_mul ff
  rw [hder.deriv]
  field_simp

end CorrespondingStatesVanDerWaalsPressure
